import Mathlib

/-!
# Brightest on-axis point of a phase-ring mask: the linear growth term and the power ceiling

A thin mask, with amplitude transmission between −1 and 1 inside a disc and opaque outside, is lit by an axial coherent scalar plane wave and imaged by an ideal lens. Intensities are relative to the open field. The largest on-axis intensity is (∫₀^X |J₁(v)| dv)², with J₁ the Bessel function and X = 2π·(numerical aperture)·(mask radius)/wavelength. Its leading term at large X is 32X/π³. Parseval's theorem and the Cauchy–Schwarz inequality give a ceiling on this intensity: the pupil area in spatial frequency times the disc area. These results are taken as given; the theorems are algebraic steps with them.

In the first two theorems, y is the image-side mask radius, a the image-side numerical aperture and L the vacuum wavelength, so a/L is the cut-off frequency and X = 2πay/L. In the third theorem, y is the dimensionless radius X itself.
-/

open Real

namespace BrightestOnAxisPointOfA

/-- With X = 2πay/L, the leading term 32X/π³ of the maximal on-axis intensity equals (64/π²)·a·y/L, which is linear in the mask radius y. -/
theorem leading_peak_intensity_in_terms_of_mask_radius (y a L : ℝ) (hy : 0 < y) (ha : 0 < a) (hL : 0 < L) :
    32 * (2 * π * a * y / L) / π ^ 3 = 64 * a * y / (π ^ 2 * L) := by
  field_simp
  ring

/-- The intensity ceiling, the pupil area π(a/L)² times the disc area πy², equals X²/4 with X = 2πay/L. -/
theorem pupil_area_times_disc_area_eq_quarter_dimensionless_radius_sq (y a L : ℝ) (hy : 0 < y) (ha : 0 < a) (hL : 0 < L) :
    π * (a / L) ^ 2 * π * y ^ 2 = (2 * π * a * y / L) ^ 2 / 4 := by
  ring

/-- For a dimensionless mask radius y > 0, the leading term 32y/π³ of the maximal on-axis intensity divided by the ceiling y²/4 equals 128/(π³y). -/
theorem ratio_of_leading_peak_intensity_to_ceiling (y : ℝ) (hy : 0 < y) :
    32 * y / π ^ 3 / (y ^ 2 / 4) = 128 / (π ^ 3 * y) := by
  field_simp
  ring

end BrightestOnAxisPointOfA
